import Mathlib

/-!
# Derivatives of the base supply voltage of a ballasted bipolar cell

A bipolar cell in forward active operation has junction temperature Te and collector current J. Its junction voltage is taken as VG − ke·Te·log(J0/J), where ke = k_B/q is Boltzmann's constant over the elementary charge, VG is a constant voltage and J0 a constant current. The current gain bt and the total series resistances rem (emitter lead) and rba (base lead) are constant. The base current is J/bt, so the base supply voltage, measured from the outer end of the emitter resistance, is

V_B = VG − ke·Te·log(J0/J) + rem·(J + J/bt) + rba·J/bt.

In a steady state at fixed collector voltage, with base input power neglected, Te = Ts + rh·J. Here Ts is the heat-sink temperature and rh is the thermal resistance times the collector voltage, that is, the temperature rise per unit collector current. All variables are positive.
-/

open Real

namespace DerivativesOfTheBaseSupplyVoltage

/-- At fixed junction temperature, the derivative of the base supply voltage with respect to collector current is the junction term ke·Te/J plus the effective series resistance rem·(1 + 1/bt) + rba/bt. -/
theorem base_voltage_deriv_current_at_fixed_temperature (ke Te J J0 rem rba bt VG : ℝ) (hke : 0 < ke) (hTe : 0 < Te) (hJ : 0 < J) (hJ0 : 0 < J0)
    (hrem : 0 < rem) (hrba : 0 < rba) (hbt : 0 < bt) (hVG : 0 < VG) :
    deriv (fun J ↦ VG - ke * Te * log (J0 / J) + rem * (J + J / bt) + rba * J / bt) J = ke * Te / J + rem * (1 + 1 / bt) + rba / bt := by
  have hder : HasDerivAt (fun J ↦ VG - ke * Te * log (J0 / J) + rem * (J + J / bt) + rba * J / bt) _ J :=
    ((((((hasDerivAt_const _ J0).fun_div (hasDerivAt_id' _) (by positivity)).log (by positivity)).const_mul (ke * Te)).const_sub VG).fun_add (((hasDerivAt_id' _).fun_add ((hasDerivAt_id' _).div_const bt)).const_mul rem)).fun_add (((hasDerivAt_id' _).const_mul rba).div_const bt)
  rw [hder.deriv]
  field_simp
  ring

/-- At fixed collector current, the derivative of the base supply voltage with respect to junction temperature is −ke·log(J0/J). -/
theorem base_voltage_deriv_temperature_at_fixed_current (ke Te J J0 rem rba bt VG : ℝ) (hke : 0 < ke) (hTe : 0 < Te) (hJ : 0 < J) (hJ0 : 0 < J0)
    (hrem : 0 < rem) (hrba : 0 < rba) (hbt : 0 < bt) (hVG : 0 < VG) :
    deriv (fun Te ↦ VG - ke * Te * log (J0 / J) + rem * (J + J / bt) + rba * J / bt) Te = (-ke) * log (J0 / J) := by
  have hder : HasDerivAt (fun Te ↦ VG - ke * Te * log (J0 / J) + rem * (J + J / bt) + rba * J / bt) _ Te :=
    (((((hasDerivAt_id' _).const_mul ke).mul_const (log (J0 / J))).const_sub VG).add_const (rem * (J + J / bt))).add_const (rba * J / bt)
  rw [hder.deriv]
  ring

/-- Along the steady states, where the junction temperature is Ts + rh·J, the derivative of the base supply voltage with respect to collector current is the junction term ke·(Ts + rh·J)/J plus the effective series resistance rem·(1 + 1/bt) + rba/bt, minus the thermal term rh·ke·log(J0/J). -/
theorem steady_base_voltage_slope_with_self_heating (ke J J0 Ts rh rem rba bt VG : ℝ) (hke : 0 < ke) (hJ : 0 < J) (hJ0 : 0 < J0)
    (hTs : 0 < Ts) (hrh : 0 < rh) (hrem : 0 < rem) (hrba : 0 < rba) (hbt : 0 < bt)
    (hVG : 0 < VG) :
    deriv (fun J ↦ VG - ke * (Ts + rh * J) * log (J0 / J) + rem * (J + J / bt) + rba * J / bt) J = ke * (Ts + rh * J) / J + rem * (1 + 1 / bt) + rba / bt - rh * ke * log (J0 / J) := by
  have hder : HasDerivAt (fun J ↦ VG - ke * (Ts + rh * J) * log (J0 / J) + rem * (J + J / bt) + rba * J / bt) _ J :=
    (((((((hasDerivAt_id' _).const_mul rh).const_add Ts).const_mul ke).fun_mul (((hasDerivAt_const _ J0).fun_div (hasDerivAt_id' _) (by positivity)).log (by positivity))).const_sub VG).fun_add (((hasDerivAt_id' _).fun_add ((hasDerivAt_id' _).div_const bt)).const_mul rem)).fun_add (((hasDerivAt_id' _).const_mul rba).div_const bt)
  rw [hder.deriv]
  field_simp
  ring

end DerivativesOfTheBaseSupplyVoltage
